import Mathlib

/-!
# Threshold dose for two-step photoconversion through a relaxing intermediate

A thin film is lit uniformly with steady photon flux F. One photon turns ground state A into an intermediate, which either relaxes to A with lifetime T or is converted by a second photon into permanent product C. The reaction cross-sections of the first and second steps, quantum yields included, are p and q. A is held at its initial density A₀, and B is the intermediate's density divided by A₀. The model's rate equation in time t is dB/dt = pF − kB, where k = 1/T + qF is the intermediate's total loss rate constant. The product fraction C/A₀ grows at rate qFB. Threshold is reached when this fraction equals f, and D is the threshold photon dose (flux times exposure time), taking B at its steady value pF/k throughout. The quantities p, q, T, F, f and t are positive. The comments abbreviate qTF as x.
-/

open Real

namespace ThresholdDoseForTwoStepPhotoconversion

/-- The intermediate's build-up curve B = (pF/k)(1 − exp(−kt)) satisfies the rate equation dB/dt = pF − kB. -/
theorem intermediate_buildup_solves_rate_equation (p q T F t k B : ℝ) (hp : 0 < p) (hq : 0 < q) (hT : 0 < T) (hF : 0 < F) (ht : 0 < t)
    (ek : k = 1 / T + q * F) (eB : B = p * F / k * (1 - exp ((-k) * t))) :
    deriv (fun t ↦ p * F / (1 / T + q * F) * (1 - exp ((-(1 / T + q * F)) * t))) t = p * F - k * B := by
  subst eB ek
  have hder : HasDerivAt (fun t ↦ p * F / (1 / T + q * F) * (1 - exp ((-(1 / T + q * F)) * t))) _ t :=
    (((hasDerivAt_id' _).const_mul (-(1 / T + q * F))).exp.const_sub 1).const_mul (p * F / (1 / T + q * F))
  rw [hder.deriv]
  field_simp
  ring

/-- The steady growth rate of the product fraction, qF·pF/k, equals the first-step rate pF times the converted fraction x/(1 + x). -/
theorem steady_product_rate_eq_excitation_rate_mul_converted_fraction (p q T F k : ℝ) (hp : 0 < p) (hq : 0 < q) (hT : 0 < T) (hF : 0 < F)
    (ek : k = 1 / T + q * F) :
    q * F * p * F / k = p * F * (q * T * F) / (1 + q * T * F) := by
  subst ek
  field_simp

/-- For the dose D = (f/p)(1 + 1/x), the steady growth rate of the product fraction times the exposure time D/F equals the threshold fraction f. -/
theorem steady_rate_reaches_threshold_at_dose (p q T F f D k : ℝ) (hp : 0 < p) (hq : 0 < q) (hT : 0 < T) (hF : 0 < F) (hf : 0 < f)
    (eD : D = f / p * (1 + 1 / (q * T * F))) (ek : k = 1 / T + q * F) :
    q * F * p * F / k * (D / F) = f := by
  subst ek eD
  field_simp
  ring

/-- Doubling the photon flux, with the other parameters fixed, multiplies the threshold dose by (1 + 2x)/(2(1 + x)), where x is taken at the original flux. -/
theorem threshold_dose_ratio_for_doubled_flux (p q T F f D : ℝ) (hp : 0 < p) (hq : 0 < q) (hT : 0 < T) (hF : 0 < F) (hf : 0 < f)
    (eD : D = f / p * (1 + 1 / (q * T * F))) :
    f / p * (1 + 1 / (q * T * (2 * F))) / D = (1 + 2 * q * T * F) / (2 * (1 + q * T * F)) := by
  subst eD
  field_simp
  ring

/-- Halving the intermediate's lifetime, with the other parameters fixed, multiplies the threshold dose by (2 + x)/(1 + x), where x is taken at the original lifetime. -/
theorem threshold_dose_ratio_for_halved_lifetime (p q T F f D : ℝ) (hp : 0 < p) (hq : 0 < q) (hT : 0 < T) (hF : 0 < F) (hf : 0 < f)
    (eD : D = f / p * (1 + 1 / (q * T * F))) :
    f / p * (1 + 1 / (q * (T / 2) * F)) / D = (2 + q * T * F) / (1 + q * T * F) := by
  subst eD
  field_simp
  ring

end ThresholdDoseForTwoStepPhotoconversion
